import Mathlib

/-!
# HOMO–LUMO excitation energies of benzene in the Pariser–Parr–Pople model

Benzene's six π electrons are treated in the Pariser–Parr–Pople model: a regular hexagon, one orthonormal p orbital per site, and zero differential overlap. Excitation energies, measured from the closed-shell Hartree–Fock determinant, come from configuration interaction among HOMO→LUMO single excitations.

b is the nearest-neighbour hopping integral β. g0, g1, g2, g3 are the on-site, ortho, meta and para electron repulsions γ₀, γ₁, γ₂, γ₃, here taken positive. k1, k2, k3 are their Fourier components K₁, K₂, K₃, where Kₘ = (1/6) Σᵣ γᵣ cos(πmr/3), with r = 0,…,5 and γᵣ = γ₆₋ᵣ.

The excitation energies are eb2 = −2β−K₃+K₂ (both ¹B₂ᵤ and ³B₂ᵤ), sb1 = −2β+3K₃−K₂ (singlet ¹B₁ᵤ), se1 = −2β−K₃+2K₁ (singlet ¹E₁ᵤ), tb1 = −2β−K₃−K₂ (triplet ³B₁ᵤ) and te1 = −2β−K₃ (triplet ³E₁ᵤ). These expressions and the written-out Fourier components enter the theorems as hypotheses.
-/

open Real

namespace HomoLumoExcitationEnergiesOfBenzene

/-- The excitation energy −2β − K₃ + K₂ shared by ¹B₂ᵤ and ³B₂ᵤ equals −2β + (γ₁ − 3γ₂ + 2γ₃)/6, which does not contain the on-site repulsion γ₀. -/
theorem b2u_energy_in_site_repulsions (g0 g1 g2 g3 b k2 k3 eb2 : ℝ) (hg0 : 0 < g0) (hg1 : 0 < g1) (hg2 : 0 < g2) (hg3 : 0 < g3)
    (ek2 : k2 = (g0 - g1 - g2 + g3) / 6) (ek3 : k3 = (g0 - 2 * g1 + 2 * g2 - g3) / 6)
    (eeb2 : eb2 = (-2) * b - k3 + k2) :
    eb2 = (-2) * b + (g1 - 3 * g2 + 2 * g3) / 6 := by
  subst eeb2 ek3 ek2
  ring

/-- The ¹B₁ᵤ excitation energy −2β + 3K₃ − K₂ equals −2β + (2γ₀ − 5γ₁ + 7γ₂ − 4γ₃)/6. -/
theorem singlet_b1u_energy_in_site_repulsions (g0 g1 g2 g3 b k2 k3 sb1 : ℝ) (hg0 : 0 < g0) (hg1 : 0 < g1) (hg2 : 0 < g2) (hg3 : 0 < g3)
    (ek2 : k2 = (g0 - g1 - g2 + g3) / 6) (ek3 : k3 = (g0 - 2 * g1 + 2 * g2 - g3) / 6)
    (esb1 : sb1 = (-2) * b + 3 * k3 - k2) :
    sb1 = (-2) * b + (2 * g0 - 5 * g1 + 7 * g2 - 4 * g3) / 6 := by
  subst esb1 ek3 ek2
  ring

/-- The ¹E₁ᵤ excitation energy −2β − K₃ + 2K₁ equals −2β + (γ₀ + 4γ₁ − 4γ₂ − γ₃)/6. -/
theorem singlet_e1u_energy_in_site_repulsions (g0 g1 g2 g3 b k1 k3 se1 : ℝ) (hg0 : 0 < g0) (hg1 : 0 < g1) (hg2 : 0 < g2) (hg3 : 0 < g3)
    (ek1 : k1 = (g0 + g1 - g2 - g3) / 6) (ek3 : k3 = (g0 - 2 * g1 + 2 * g2 - g3) / 6)
    (ese1 : se1 = (-2) * b - k3 + 2 * k1) :
    se1 = (-2) * b + (g0 + 4 * g1 - 4 * g2 - g3) / 6 := by
  subst ese1 ek3 ek1
  ring

/-- The ³B₁ᵤ excitation energy −2β − K₃ − K₂ equals −2β − (2γ₀ − 3γ₁ + γ₂)/6. -/
theorem triplet_b1u_energy_in_site_repulsions (g0 g1 g2 g3 b k2 k3 tb1 : ℝ) (hg0 : 0 < g0) (hg1 : 0 < g1) (hg2 : 0 < g2) (hg3 : 0 < g3)
    (ek2 : k2 = (g0 - g1 - g2 + g3) / 6) (ek3 : k3 = (g0 - 2 * g1 + 2 * g2 - g3) / 6)
    (etb1 : tb1 = (-2) * b - k3 - k2) :
    tb1 = (-2) * b - (2 * g0 - 3 * g1 + g2) / 6 := by
  subst etb1 ek3 ek2
  ring

/-- The ³B₁ᵤ and ³B₂ᵤ excitation energies add up to twice the ³E₁ᵤ excitation energy, so ³E₁ᵤ lies midway between them. -/
theorem triplet_e1u_midway_between_b_triplets (g0 g1 g2 g3 b k2 k3 eb2 tb1 te1 : ℝ) (hg0 : 0 < g0) (hg1 : 0 < g1) (hg2 : 0 < g2)
    (hg3 : 0 < g3) (ek2 : k2 = (g0 - g1 - g2 + g3) / 6)
    (ek3 : k3 = (g0 - 2 * g1 + 2 * g2 - g3) / 6) (eeb2 : eb2 = (-2) * b - k3 + k2)
    (etb1 : tb1 = (-2) * b - k3 - k2) (ete1 : te1 = (-2) * b - k3) :
    tb1 + eb2 = 2 * te1 := by
  subst ete1 etb1 eeb2 ek3 ek2
  ring

/-- The ¹B₁ᵤ excitation energy minus the ¹B₂ᵤ excitation energy equals 4K₃ − 2K₂. -/
theorem b_singlet_separation_in_fourier_components (g0 g1 g2 g3 b k2 k3 eb2 sb1 : ℝ) (hg0 : 0 < g0) (hg1 : 0 < g1) (hg2 : 0 < g2)
    (hg3 : 0 < g3) (ek2 : k2 = (g0 - g1 - g2 + g3) / 6)
    (ek3 : k3 = (g0 - 2 * g1 + 2 * g2 - g3) / 6) (eeb2 : eb2 = (-2) * b - k3 + k2)
    (esb1 : sb1 = (-2) * b + 3 * k3 - k2) :
    sb1 - eb2 = 4 * k3 - 2 * k2 := by
  subst esb1 eeb2 ek3 ek2
  ring

/-- The ¹B₁ᵤ excitation energy minus the ¹B₂ᵤ excitation energy equals (γ₀ − 3γ₁ + 5γ₂ − 3γ₃)/3. -/
theorem b_singlet_separation_in_site_repulsions (g0 g1 g2 g3 b k2 k3 eb2 sb1 : ℝ) (hg0 : 0 < g0) (hg1 : 0 < g1) (hg2 : 0 < g2)
    (hg3 : 0 < g3) (ek2 : k2 = (g0 - g1 - g2 + g3) / 6)
    (ek3 : k3 = (g0 - 2 * g1 + 2 * g2 - g3) / 6) (eeb2 : eb2 = (-2) * b - k3 + k2)
    (esb1 : sb1 = (-2) * b + 3 * k3 - k2) :
    sb1 - eb2 = (g0 - 3 * g1 + 5 * g2 - 3 * g3) / 3 := by
  subst esb1 eeb2 ek3 ek2
  ring

end HomoLumoExcitationEnergiesOfBenzene
